import Mathlib

/-!
# Equivalent soak time of the ramps in a rapid thermal anneal

A dopant diffuses at uniform absolute temperature T (also written Tv) with diffusivity D = D₀·exp(−A/T), where A = Eₐ/k is the activation energy over Boltzmann's constant. Tp is the peak temperature. Two adjacent cells of thickness a, holding doses N₁ and N₂, exchange dopant by Fick's law, starting with everything in cell 1. Their contrast is (N₁−N₂)/(N₁+N₂); b = ∫D dt/a² is the dimensionless thermal budget, and g0 = D(Tp)/a².

On a ramp, w is the time distance from the peak, r the magnitude of the ramp rate there, and tp = Tp²/(r·A). The reciprocal ramp is T = Tp/(1+r·w/Tp). Further, xs = A/Tp, u = A/T−xs and y = u/xs. A long linear ramp is worth approximately the time tp·f at Tp, with shape factor f = ∫₀^∞ exp(−u)/(1+u/xs)² du.
-/

open Real

namespace EquivalentSoakTimeOfTheRamps

/-- With dose fractions (1 + exp(−2b))/2 in cell 1 and (1 − exp(−2b))/2 in cell 2, the derivative of the first with respect to the budget b is minus the excess of cell 1 over cell 2. -/
theorem first_cell_fraction_solves_exchange_equation (b : ℝ) (hb : 0 < b) :
    deriv (fun b ↦ (1 + exp ((-2) * b)) / 2) b = -((1 + exp ((-2) * b)) / 2 - (1 - exp ((-2) * b)) / 2) := by
  have hder : HasDerivAt (fun b ↦ (1 + exp ((-2) * b)) / 2) _ b :=
    (((hasDerivAt_id' _).const_mul (-2)).exp.const_add 1).div_const 2
  rw [hder.deriv]
  ring

/-- The derivative of the dose fraction (1 − exp(−2b))/2 in cell 2 with respect to the budget b equals the excess of the fraction in cell 1 over that in cell 2. -/
theorem second_cell_fraction_solves_exchange_equation (b : ℝ) (hb : 0 < b) :
    deriv (fun b ↦ (1 - exp ((-2) * b)) / 2) b = (1 + exp ((-2) * b)) / 2 - (1 - exp ((-2) * b)) / 2 := by
  have hder : HasDerivAt (fun b ↦ (1 - exp ((-2) * b)) / 2) _ b :=
    (((hasDerivAt_id' _).const_mul (-2)).exp.const_sub 1).div_const 2
  rw [hder.deriv]
  ring

/-- On the reciprocal ramp the temperature changes with the time distance from the peak as dT/dw = −r·(T/Tp)². -/
theorem reciprocal_ramp_slope (w Tp r : ℝ) (hw : 0 < w) (hTp : 0 < Tp) (hr : 0 < r) :
    deriv (fun w ↦ Tp / (1 + r * w / Tp)) w = (-r) * (Tp / (1 + r * w / Tp) / Tp) ^ 2 := by
  have hder : HasDerivAt (fun w ↦ Tp / (1 + r * w / Tp)) _ w :=
    (hasDerivAt_const _ Tp).fun_div ((((hasDerivAt_id' _).const_mul r).div_const Tp).const_add 1) (by positivity)
  rw [hder.deriv]
  field_simp
  ring

/-- On the reciprocal ramp the Arrhenius exponent A/T exceeds its value at the peak by w divided by the time Tp²/(r·A). -/
theorem arrhenius_exponent_linear_in_time_on_reciprocal_ramp (w Tp A r : ℝ) (hw : 0 < w) (hTp : 0 < Tp) (hA : 0 < A) (hr : 0 < r) :
    A / (Tp / (1 + r * w / Tp)) - A / Tp = w / (Tp ^ 2 / (r * A)) := by
  field_simp
  ring

/-- The function m = exp(−2·g0·tp·(1 − exp(−w/tp))), the contrast relative to its value at the start of cooling, satisfies the two-cell equation of the reciprocal ramp, dm/dw = −2·g0·exp(−w/tp)·m. -/
theorem contrast_solves_decay_equation_on_reciprocal_ramp (w g0 tp : ℝ) (hw : 0 < w) (hg0 : 0 < g0) (htp : 0 < tp) :
    deriv (fun w ↦ exp ((-2) * g0 * tp * (1 - exp ((-w) / tp)))) w = (-2) * g0 * exp ((-w) / tp) * exp ((-2) * g0 * tp * (1 - exp ((-w) / tp))) := by
  have hder : HasDerivAt (fun w ↦ exp ((-2) * g0 * tp * (1 - exp ((-w) / tp)))) _ w :=
    ((((hasDerivAt_id' _).fun_neg.div_const tp).exp.const_sub 1).const_mul ((-2) * g0 * tp)).exp
  rw [hder.deriv]
  field_simp

/-- The derivative of ln(D/D₀) = −A/Tv with respect to the temperature Tv is A/Tv². -/
theorem logarithmic_slope_of_arrhenius_diffusivity (Tv A : ℝ) (hTv : 0 < Tv) (hA : 0 < A) :
    deriv (fun Tv ↦ (-A) / Tv) Tv = A / Tv ^ 2 := by
  have hder : HasDerivAt (fun Tv ↦ (-A) / Tv) _ Tv :=
    (hasDerivAt_const _ (-A)).fun_div (hasDerivAt_id' _) (by positivity)
  rw [hder.deriv]
  ring

/-- At the temperature T = Tp/(1 + u/xs), the Arrhenius exponent xs·Tp/T exceeds its peak value xs by exactly u. -/
theorem temperature_from_excess_arrhenius_exponent (u xs Tp : ℝ) (hu : 0 < u) (hxs : 0 < xs) (hTp : 0 < Tp) :
    xs * Tp / (Tp / (1 + u / xs)) - xs = u := by
  field_simp
  ring

/-- The derivative of the temperature Tp/(1 + u/xs) with respect to the excess exponent u is −(Tp/xs)/(1 + u/xs)². -/
theorem temperature_derivative_in_excess_exponent (u xs Tp : ℝ) (hu : 0 < u) (hxs : 0 < xs) (hTp : 0 < Tp) :
    deriv (fun u ↦ Tp / (1 + u / xs)) u = (-(Tp / xs)) / (1 + u / xs) ^ 2 := by
  have hder : HasDerivAt (fun u ↦ Tp / (1 + u / xs)) _ u :=
    (hasDerivAt_const _ Tp).fun_div (((hasDerivAt_id' _).div_const xs).const_add 1) (by positivity)
  rw [hder.deriv]
  ring

/-- For y > 0, the quadratic 1 − 2y + 3y² exceeds the weight 1/(1 + y)² in the shape factor integral by exactly y³·(4 + 3y)/(1 + y)². -/
theorem remainder_of_quadratic_bound_on_shape_weight (y : ℝ) (hy : 0 < y) :
    1 - 2 * y + 3 * y ^ 2 - 1 / (1 + y) ^ 2 = y ^ 3 * (4 + 3 * y) / (1 + y) ^ 2 := by
  field_simp
  ring

/-- The derivative of u/(1 + u/xs) with respect to u is the weight 1/(1 + u/xs)² in the shape factor integral. -/
theorem antiderivative_of_shape_weight (u xs : ℝ) (hu : 0 < u) (hxs : 0 < xs) :
    deriv (fun u ↦ u / (1 + u / xs)) u = 1 / (1 + u / xs) ^ 2 := by
  have hder : HasDerivAt (fun u ↦ u / (1 + u / xs)) _ u :=
    (hasDerivAt_id' _).fun_div (((hasDerivAt_id' _).div_const xs).const_add 1) (by positivity)
  rw [hder.deriv]
  ring

/-- The approximation xs/(xs + 2) to the shape factor exceeds the first-order expression 1 − 2/xs by exactly 4/(xs·(xs + 2)). -/
theorem difference_of_shape_factor_approximations (xs : ℝ) (hxs : 0 < xs) :
    xs / (xs + 2) - (1 - 2 / xs) = 4 / (xs * (xs + 2)) := by
  field_simp
  ring

end EquivalentSoakTimeOfTheRamps
